import Mathlib

/-!
# Swept volume and centre deflection of a clamped piezoelectric diaphragm to first order in the residual in-plane force

A thin clamped circular plate (radius R, bending stiffness D) is bent by a piezoelectric film under a central electrode of radius a, producing a moment M per unit length. Residual stress gives a net in-plane force N per unit length. Put s = a/R and l = NR²/D, positive in tension.

In linear response the swept volume is (MR⁴/D)v and the centre deflection is (MR²/D)c, with v = −πs·g(s) and c = −s·h(s). The functions g and h of the scaled radius x vanish at centre and rim and solve (L−l)g = x and (L−l)h = 1/x, where Lf = f″+f′/x−f/x². These relations and the first-order expansions of g and h in l are taken as given. The symbols v0, c0 denote v, c at l = 0, and v1, c1 are their first-order coefficients in l.
-/

open Real

namespace SweptVolumeAndCentreDeflectionOf

/-- For s > 0 and l > 0, multiplying the first-order expansion g(s) ≈ (s³ − s)/8 + l·s(1 − s²)(2 − s²)/192 by −πs gives the first-order scaled volume v0 + l·v1, with v0 = πs²(1 − s²)/8 and v1 = −πs²(1 − s²)(2 − s²)/192. -/
theorem scaled_volume_first_order_terms (s l v0 v1 : ℝ) (hs : 0 < s) (hl : 0 < l) (ev0 : v0 = π * s ^ 2 * (1 - s ^ 2) / 8)
    (ev1 : v1 = (-π) * s ^ 2 * (1 - s ^ 2) * (2 - s ^ 2) / 192) :
    (-π) * s * ((s ^ 3 - s) / 8 + l * (s * (1 - s ^ 2) * (2 - s ^ 2) / 192)) = v0 + l * v1 := by
  subst ev1 ev0
  ring

/-- For s > 0 and l > 0, multiplying the first-order expansion h(s) ≈ (s/2) ln s + l·[(s³/16) ln s + 3s(1 − s²)/64] by −s gives the first-order scaled centre deflection c0 + l·c1, with c0 = −(s²/2) ln s and c1 = −(s⁴/16) ln s − 3s²(1 − s²)/64. -/
theorem scaled_centre_deflection_first_order_terms (s l c0 c1 : ℝ) (hs : 0 < s) (hl : 0 < l) (ec0 : c0 = (-s ^ 2) * log s / 2)
    (ec1 : c1 = (-s ^ 4) * log s / 16 - 3 * s ^ 2 * (1 - s ^ 2) / 64) :
    (-s) * (s * log s / 2 + l * (s ^ 3 * log s / 16 + 3 * s * (1 - s ^ 2) / 64)) = c0 + l * c1 := by
  subst ec1 ec0
  ring

/-- For s > 0 and net tension l > 0, the first-order scaled volume v0 + l·v1 equals the scaled volume v0 at zero net force multiplied by 1 − l(2 − s²)/24. -/
theorem first_order_volume_factor_under_tension (s l v0 v1 : ℝ) (hs : 0 < s) (hl : 0 < l) (ev0 : v0 = π * s ^ 2 * (1 - s ^ 2) / 8)
    (ev1 : v1 = (-π) * s ^ 2 * (1 - s ^ 2) * (2 - s ^ 2) / 192) :
    v0 + l * v1 = v0 * (1 - l * (2 - s ^ 2) / 24) := by
  subst ev1 ev0
  ring

end SweptVolumeAndCentreDeflectionOf
